import Mathlib

/-!
# Radius distribution of nuclei under continuous nucleation in atomic layer deposition

A deposit grows on a flat, uniform, unbounded substrate, bare at cycle number n = 0; n is continuous. Nuclei appear independently at random places, at a constant rate J per unit bare area and cycle. Each centres a hemisphere whose radius r grows from zero by a constant g per cycle, regardless of overlaps. The largest radius is gn.

Poisson statistics gives the bare fraction exp(−πJg²n³/3). A nucleus of radius r was born at cycle n − r/g, so for 0 < r < gn the number of nuclei per unit substrate area and unit radius is

f(r,n) = (J/g) exp[−πJg²(n − r/g)³/3].

For isolated nuclei, whose hemispheres have met no other, it is

f_iso(r,n) = (J/g) exp{−(πJ/(3g))[(gn + r)³ − 2r³]}.

The ratio f_iso/f is the probability of isolation. The theorems take these expressions as given.
-/

open Real

namespace RadiusDistributionOfNucleiUnderContinuous

/-- For positive J, g, n and r, the expression f = (J/g) exp[−πJg²(n − r/g)³/3] for the radius density satisfies ∂f/∂n = −g ∂f/∂r, the equation of transport along the radius axis at speed g. -/
theorem radius_density_satisfies_transport_equation (J g n r : ℝ) (hJ : 0 < J) (hg : 0 < g) (hn : 0 < n) (hr : 0 < r) :
    deriv (fun n ↦ J / g * exp ((-π) * J * g ^ 2 * (n - r / g) ^ 3 / 3)) n = (-g) * deriv (fun r ↦ J / g * exp ((-π) * J * g ^ 2 * (n - r / g) ^ 3 / 3)) r := by
  have hder1 : HasDerivAt (fun n ↦ J / g * exp ((-π) * J * g ^ 2 * (n - r / g) ^ 3 / 3)) _ n :=
    (((((hasDerivAt_id' _).sub_const (r / g)).fun_pow 3).const_mul ((-π) * J * g ^ 2)).div_const 3).exp.const_mul (J / g)
  have hder2 : HasDerivAt (fun r ↦ J / g * exp ((-π) * J * g ^ 2 * (n - r / g) ^ 3 / 3)) _ r :=
    ((((((hasDerivAt_id' _).div_const g).const_sub n).fun_pow 3).const_mul ((-π) * J * g ^ 2)).div_const 3).exp.const_mul (J / g)
  rw [hder1.deriv, hder2.deriv]
  field_simp

/-- For positive J, g, n and r, the exponent of f minus the exponent of f_iso, (πJ/(3g))[(gn + r)³ − 2r³ − (gn − r)³], equals 2πJgn²r. -/
theorem isolation_exponent_is_linear_in_radius (J g n r : ℝ) (hJ : 0 < J) (hg : 0 < g) (hn : 0 < n) (hr : 0 < r) :
    π * J / (3 * g) * ((g * n + r) ^ 3 - 2 * r ^ 3 - (g * n - r) ^ 3) = 2 * π * J * g * n ^ 2 * r := by
  field_simp
  ring

end RadiusDistributionOfNucleiUnderContinuous
